import Mathlib

/-!
# Edge contact to stacked MoS₂ sheets: continuous line and resistor ladder

A metal strip, fed with steady current at the top, touches the edges of Nn stacked MoS₂ sheets. In an ohmic ladder model, each sheet is a branch of resistance R to zero potential, and neighbouring sheets are joined by links of resistance r; s = √(r/R). A continuous transmission line of Nn pitches is a different network and overestimates the ladder's input resistance. With z the depth in pitches and no current leaving the lower end, the line's potential is proportional to V(z) = cosh(s(Nn − z)), and its downward current to −(dV/dz)/r. For the ladder, the input resistance to first order in r is R/Nn + r(Nn/3 − 1/2 + 1/(6Nn)), and Thomson's principle with equal branch currents gives the upper bound R/Nn + r(Nn − 1)(2Nn − 1)/(6Nn). These expressions are taken as given. In the theorems Nn is any positive real number.
-/

open Real

namespace EdgeContactToStackedMosSheets

/-- For V(z) = cosh(s(Nn − z)) with s and Nn positive and dV/dz nonzero at z = 0, the ratio s²V/(−dV/dz) at z = 0 equals s/tanh(Nn·s). This ratio is the input resistance of the continuous line, not of the ladder, in units of R. -/
theorem continuous_line_input_resistance_ratio (s Nn : ℝ) (hs : 0 < s) (hNn : 0 < Nn) (hne : -deriv (fun z ↦ cosh (s * (Nn - z))) 0 ≠ 0) :
    s ^ 2 * cosh (s * (Nn - 0)) / (-deriv (fun z ↦ cosh (s * (Nn - z))) 0) = s / tanh (Nn * s) := by
  have hder : HasDerivAt (fun z ↦ cosh (s * (Nn - z))) _ 0 :=
    (((hasDerivAt_id' _).const_sub Nn).const_mul s).cosh
  rw [hder.deriv]
  simp only [Real.sinh_eq, Real.cosh_eq, Real.tanh_eq_sinh_div_cosh]
  field_simp
  ring

/-- For positive Nn, the coefficient Nn/3 − 1/2 + 1/(6Nn) of r in the ladder's first-order input resistance equals the coefficient (Nn − 1)(2Nn − 1)/(6Nn) of r in the upper bound from equal branch currents. -/
theorem ladder_first_order_coefficient_eq_upper_bound_coefficient (Nn : ℝ) (hNn : 0 < Nn) :
    Nn / 3 - 1 / 2 + 1 / (6 * Nn) = (Nn - 1) * (2 * Nn - 1) / (6 * Nn) := by
  field_simp
  ring

end EdgeContactToStackedMosSheets
